import Mathlib

/-!
# Domain wall motion above Walker breakdown in the rigid-width model

A constant easy-axis field H drives a domain wall of fixed width Δ, position q and uniform angle φ. With Gilbert damping α, gyromagnetic factor γ₀ and wall anisotropy field H_K, the premises are (dq/dt)/Δ − α dφ/dt = (γ₀H_K/2) sin 2φ and dφ/dt + α(dq/dt)/Δ = γ₀H. Let h = H/H_W, with Walker field H_W = αH_K/2. For h > 1 the mean velocity, in units of γ₀ΔH_K/2, is u = h − √(h² − 1)/(1 + α²), taken here as given.

Symbols: ph is φ, aT and a are α, and hT is h. In a common unit of inverse time, KdT is γ₀H_K/2, HT is γ₀H, pdT is dφ/dt and qdT is (dq/dt)/Δ. Finally, ep is ε = h − 1, and ue is u at h = 1 + ε.
-/

open Real

namespace DomainWallMotionAboveWalkerBreakdown

/-- For α = 3/10, γ₀H_K/2 = 2/5 and γ₀H = 7/10, the rates dφ/dt = α(γ₀H_K/2)(h − sin 2φ)/(1 + α²) and (dq/dt)/Δ = (γ₀H_K/2)(α²h + sin 2φ)/(1 + α²) satisfy (dq/dt)/Δ − α dφ/dt = (γ₀H_K/2) sin 2φ at every angle φ. -/
theorem rates_satisfy_anisotropy_torque_equation_at_sample_values (ph KdT aT HT hT pdT qdT : ℝ) (eKdT : KdT = 2 / 5) (eaT : aT = 3 / 10)
    (eHT : HT = 7 / 10) (ehT : hT = HT / (aT * KdT))
    (epdT : pdT = aT * KdT * (hT - sin (2 * ph)) / (1 + aT ^ 2))
    (eqdT : qdT = KdT * (aT ^ 2 * hT + sin (2 * ph)) / (1 + aT ^ 2)) :
    qdT - aT * pdT = KdT * sin (2 * ph) := by
  subst eqdT epdT ehT eHT eaT eKdT
  ring

/-- For α = 3/10, γ₀H_K/2 = 2/5 and γ₀H = 7/10, the rates dφ/dt = α(γ₀H_K/2)(h − sin 2φ)/(1 + α²) and (dq/dt)/Δ = (γ₀H_K/2)(α²h + sin 2φ)/(1 + α²) satisfy dφ/dt + α(dq/dt)/Δ = γ₀H at every angle φ. -/
theorem rates_satisfy_driving_field_equation_at_sample_values (ph HT aT KdT hT pdT qdT : ℝ) (eHT : HT = 7 / 10) (eaT : aT = 3 / 10)
    (eKdT : KdT = 2 / 5) (ehT : hT = HT / (aT * KdT))
    (epdT : pdT = aT * KdT * (hT - sin (2 * ph)) / (1 + aT ^ 2))
    (eqdT : qdT = KdT * (aT ^ 2 * hT + sin (2 * ph)) / (1 + aT ^ 2)) :
    pdT + aT * qdT = HT := by
  subst eqdT epdT ehT eKdT eaT eHT
  ring

/-- For positive damping and h = 1 + ε above the Walker threshold, the reduced mean velocity h − √(h² − 1)/(1 + α²) equals (α²h + h − √(h² − 1))/(1 + α²), the sum of the damping drift α²h/(1 + α²) and the anisotropy torque term (h − √(h² − 1))/(1 + α²). -/
theorem mean_velocity_as_damping_drift_plus_torque_term (a ep ue : ℝ) (ha : 0 < a) (hep : 0 < ep)
    (eue : ue = 1 + ep - √((1 + ep) ^ 2 - 1) / (1 + a ^ 2)) :
    ue = (a ^ 2 * (1 + ep) + 1 + ep - √((1 + ep) ^ 2 - 1)) / (1 + a ^ 2) := by
  subst eue
  field_simp
  ring

/-- For positive damping, the expression 1 − √(1 − (1/h)²)/(1 + α²) for the ratio u/h takes the value α²/(1 + α²) when 1/h is set to 0. -/
theorem velocity_to_field_ratio_at_zero_inverse_field (a : ℝ) (ha : 0 < a) :
    1 - √(1 - 0 ^ 2) / (1 + a ^ 2) = a ^ 2 / (1 + a ^ 2) := by
  field_simp
  ring

end DomainWallMotionAboveWalkerBreakdown
